import Mathlib

/-!
# Star function and excess chemical potential for the bridge closure B = ln(1+s) − s

A solute particle sits in a classical uniform solvent of number density ρ, with β = 1/kT. The total and indirect solute–solvent correlation functions are h and γ. The bridge function is B = ln(1+s)−s, where s = γ−βuₐ and uₐ is the pair potential's tail. Outside the hard core the potential equals uₐ, so h = s. Scaling h and uₐ linearly during charging gives the excess chemical potential

βμₑₓ = ρ∫[γ+B−h+hγ/2+hB]d³r − S*,

with star function S* = ρ∫h·b̄(s)d³r and b̄(s) = (1+1/s)ln(1+s)−1−s/2.

In the theorems, ss is s (and h) at a point outside the core, and ua is βuₐ there, so γ = ss+ua. The variable wv is βε for a coreless square well of depth ε and volume V. In the dilute limit, γ = 0 and h = s = wv inside this well.
-/

open Real

namespace StarFunctionAndExcessChemicalPotential

/-- For a dilute coreless well of reduced depth wv > 0, the integrand of βμₑₓ/ρ without the star term, B − h + hB, equals (1+wv)ln(1+wv) − 2wv − wv². -/
theorem dilute_well_integrand_without_star_term (wv : ℝ) (hwv : 0 < wv) :
    log (1 + wv) - wv - wv + wv * (log (1 + wv) - wv) = (1 + wv) * log (1 + wv) - 2 * wv - wv ^ 2 := by
  ring

/-- For wv > 0, subtracting the star term S*/(ρV) = wv·b̄(wv) from (1+wv)ln(1+wv) − 2wv − wv² leaves −wv − wv²/2 for the dilute well's βμₑₓ/(ρV). -/
theorem dilute_well_integrand_with_star_term (wv : ℝ) (hwv : 0 < wv) :
    (1 + wv) * log (1 + wv) - 2 * wv - wv ^ 2 - wv * ((1 + 1 / wv) * log (1 + wv) - 1 - wv / 2) = (-wv) - wv ^ 2 / 2 := by
  field_simp
  ring

/-- At a point outside the core with h = ss > 0 and a positive (repulsive) reduced tail ua, the full integrand γ + B − h + hγ/2 + hB − h·b̄(s) equals ua·(1 + ss/2). -/
theorem integrand_outside_core_for_positive_tail (ss ua : ℝ) (hss : 0 < ss) (hua : 0 < ua) :
    ss + ua + (log (1 + ss) - ss) - ss + ss * (ss + ua) / 2 + ss * (log (1 + ss) - ss) - ss * ((1 + 1 / ss) * log (1 + ss) - 1 - ss / 2) = ua * (1 + ss / 2) := by
  field_simp
  ring

/-- At a point outside the core where the tail is zero and h = γ = ss > 0, the full integrand γ + B − h + hγ/2 + hB − h·b̄(s) vanishes. -/
theorem integrand_vanishes_where_tail_is_zero (ss : ℝ) (hss : 0 < ss) :
    ss + (log (1 + ss) - ss) - ss + ss * ss / 2 + ss * (log (1 + ss) - ss) - ss * ((1 + 1 / ss) * log (1 + ss) - 1 - ss / 2) = 0 := by
  field_simp
  ring

end StarFunctionAndExcessChemicalPotential
